import Mathlib

/-!
# Displacement field of a purely bent anisotropic crystal beam

A homogeneous, linearly elastic crystal beam with free side faces is bent by end tractions, with small strains. The coordinates x, y, z run along its length, width and thickness, with z = 0 on the middle plane. The only stress is the normal stress p·z along x, where p is a constant. The symbols t11, t12, t13, t14, t15, t16 are the compliances S′₁₁ to S′₁₆ in the beam axes, in Voigt notation with engineering shear strains (1 = xx, 2 = yy, 3 = zz, 4 = yz, 5 = xz, 6 = xy). The displacements along x, y, z are

u = p(t11·x·z + t16·y·z/2 + t15·z²/2),
v = p(t12·y·z + t16·x·z/2 + t14·z²/2),
w = −(p/2)(t11·x² + t12·y² + t16·x·y − t13·z²).

The theorems take x, y, z and p as positive.
-/

open Real

namespace DisplacementFieldOfAPurelyBent

/-- The derivative of the displacement u with respect to x, which is the normal strain along the beam, equals S′₁₁pz. -/
theorem normal_strain_along_length (x y z p t11 t15 t16 : ℝ) (hx : 0 < x) (hy : 0 < y) (hz : 0 < z) (hp : 0 < p) :
    deriv (fun x ↦ p * (t11 * x * z + t16 * y * z / 2 + t15 * z ^ 2 / 2)) x = t11 * p * z := by
  have hder : HasDerivAt (fun x ↦ p * (t11 * x * z + t16 * y * z / 2 + t15 * z ^ 2 / 2)) _ x :=
    (((((hasDerivAt_id' _).const_mul t11).mul_const z).add_const (t16 * y * z / 2)).add_const (t15 * z ^ 2 / 2)).const_mul p
  rw [hder.deriv]
  ring

/-- The derivative of the displacement v with respect to y, which is the normal strain across the width, equals S′₁₂pz. -/
theorem normal_strain_across_width (x y z p t12 t14 t16 : ℝ) (hx : 0 < x) (hy : 0 < y) (hz : 0 < z) (hp : 0 < p) :
    deriv (fun y ↦ p * (t12 * y * z + t16 * x * z / 2 + t14 * z ^ 2 / 2)) y = t12 * p * z := by
  have hder : HasDerivAt (fun y ↦ p * (t12 * y * z + t16 * x * z / 2 + t14 * z ^ 2 / 2)) _ y :=
    (((((hasDerivAt_id' _).const_mul t12).mul_const z).add_const (t16 * x * z / 2)).add_const (t14 * z ^ 2 / 2)).const_mul p
  rw [hder.deriv]
  ring

/-- The derivative of the displacement w with respect to z, which is the normal strain through the thickness, equals S′₁₃pz. -/
theorem normal_strain_through_thickness (x y z p t11 t12 t13 t16 : ℝ) (hx : 0 < x) (hy : 0 < y) (hz : 0 < z) (hp : 0 < p) :
    deriv (fun z ↦ (-p) / 2 * (t11 * x ^ 2 + t12 * y ^ 2 + t16 * x * y - t13 * z ^ 2)) z = t13 * p * z := by
  have hder : HasDerivAt (fun z ↦ (-p) / 2 * (t11 * x ^ 2 + t12 * y ^ 2 + t16 * x * y - t13 * z ^ 2)) _ z :=
    ((((hasDerivAt_id' _).fun_pow 2).const_mul t13).const_sub (t11 * x ^ 2 + t12 * y ^ 2 + t16 * x * y)).const_mul ((-p) / 2)
  rw [hder.deriv]
  ring

/-- The engineering shear strain ∂u/∂y + ∂v/∂x of the displacement field equals S′₁₆pz. -/
theorem shear_strain_xy (x y z p t11 t12 t14 t15 t16 : ℝ) (hx : 0 < x) (hy : 0 < y) (hz : 0 < z) (hp : 0 < p) :
    deriv (fun y ↦ p * (t11 * x * z + t16 * y * z / 2 + t15 * z ^ 2 / 2)) y + deriv (fun x ↦ p * (t12 * y * z + t16 * x * z / 2 + t14 * z ^ 2 / 2)) x = t16 * p * z := by
  have hder1 : HasDerivAt (fun y ↦ p * (t11 * x * z + t16 * y * z / 2 + t15 * z ^ 2 / 2)) _ y :=
    ((((((hasDerivAt_id' _).const_mul t16).mul_const z).div_const 2).const_add (t11 * x * z)).add_const (t15 * z ^ 2 / 2)).const_mul p
  have hder2 : HasDerivAt (fun x ↦ p * (t12 * y * z + t16 * x * z / 2 + t14 * z ^ 2 / 2)) _ x :=
    ((((((hasDerivAt_id' _).const_mul t16).mul_const z).div_const 2).const_add (t12 * y * z)).add_const (t14 * z ^ 2 / 2)).const_mul p
  rw [hder1.deriv, hder2.deriv]
  ring

/-- The engineering shear strain ∂u/∂z + ∂w/∂x of the displacement field equals S′₁₅pz. -/
theorem shear_strain_xz (x y z p t11 t12 t13 t15 t16 : ℝ) (hx : 0 < x) (hy : 0 < y) (hz : 0 < z) (hp : 0 < p) :
    deriv (fun z ↦ p * (t11 * x * z + t16 * y * z / 2 + t15 * z ^ 2 / 2)) z + deriv (fun x ↦ (-p) / 2 * (t11 * x ^ 2 + t12 * y ^ 2 + t16 * x * y - t13 * z ^ 2)) x = t15 * p * z := by
  have hder1 : HasDerivAt (fun z ↦ p * (t11 * x * z + t16 * y * z / 2 + t15 * z ^ 2 / 2)) _ z :=
    ((((hasDerivAt_id' _).const_mul (t11 * x)).fun_add (((hasDerivAt_id' _).const_mul (t16 * y)).div_const 2)).fun_add ((((hasDerivAt_id' _).fun_pow 2).const_mul t15).div_const 2)).const_mul p
  have hder2 : HasDerivAt (fun x ↦ (-p) / 2 * (t11 * x ^ 2 + t12 * y ^ 2 + t16 * x * y - t13 * z ^ 2)) _ x :=
    ((((((hasDerivAt_id' _).fun_pow 2).const_mul t11).add_const (t12 * y ^ 2)).fun_add (((hasDerivAt_id' _).const_mul t16).mul_const y)).sub_const (t13 * z ^ 2)).const_mul ((-p) / 2)
  rw [hder1.deriv, hder2.deriv]
  ring

/-- The engineering shear strain ∂v/∂z + ∂w/∂y of the displacement field equals S′₁₄pz. -/
theorem shear_strain_yz (x y z p t11 t12 t13 t14 t16 : ℝ) (hx : 0 < x) (hy : 0 < y) (hz : 0 < z) (hp : 0 < p) :
    deriv (fun z ↦ p * (t12 * y * z + t16 * x * z / 2 + t14 * z ^ 2 / 2)) z + deriv (fun y ↦ (-p) / 2 * (t11 * x ^ 2 + t12 * y ^ 2 + t16 * x * y - t13 * z ^ 2)) y = t14 * p * z := by
  have hder1 : HasDerivAt (fun z ↦ p * (t12 * y * z + t16 * x * z / 2 + t14 * z ^ 2 / 2)) _ z :=
    ((((hasDerivAt_id' _).const_mul (t12 * y)).fun_add (((hasDerivAt_id' _).const_mul (t16 * x)).div_const 2)).fun_add ((((hasDerivAt_id' _).fun_pow 2).const_mul t14).div_const 2)).const_mul p
  have hder2 : HasDerivAt (fun y ↦ (-p) / 2 * (t11 * x ^ 2 + t12 * y ^ 2 + t16 * x * y - t13 * z ^ 2)) _ y :=
    ((((((hasDerivAt_id' _).fun_pow 2).const_mul t12).const_add (t11 * x ^ 2)).fun_add ((hasDerivAt_id' _).const_mul (t16 * x))).sub_const (t13 * z ^ 2)).const_mul ((-p) / 2)
  rw [hder1.deriv, hder2.deriv]
  ring

end DisplacementFieldOfAPurelyBent
